import Mathlib

/-!
# Lengths of bamboo grains grown from random nuclei in a line

In an infinite line of uniform cross-section, nuclei lie at random (a Poisson process), n per unit length. All start growing together; their flat fronts move at the same constant speed and stop on meeting. Each resulting bamboo grain fills the cross-section and receives half of each of the two independent gaps beside its nucleus.

The following expressions of this model are taken as given. In the first theorem, L is the length of an interval, which contains no nucleus with probability P₀(L) = exp(−nL). Elsewhere, L is a grain's final length. The fraction of grains, counted by number, no longer than L is F(L) = 1 − (1 + 2nL)·exp(−2nL), and the grain length density is p(L) = 4n²L·exp(−2nL). The reduced length is u = 2nL. All derivatives are with respect to L.
-/

open Real

namespace LengthsOfBambooGrainsGrownFrom

/-- For positive n and L, the probability P₀(L) = exp(−nL) that an interval of length L contains no nucleus satisfies dP₀/dL = −n·P₀. -/
theorem empty_interval_probability_deriv (n L : ℝ) (hn : 0 < n) (hL : 0 < L) :
    deriv (fun L ↦ exp ((-n) * L)) L = (-n) * exp ((-n) * L) := by
  have hder : HasDerivAt (fun L ↦ exp ((-n) * L)) _ L :=
    ((hasDerivAt_id' _).const_mul (-n)).exp
  rw [hder.deriv]
  ring

/-- For positive n and L, the derivative of F(L), the fraction of grains no longer than L, equals the grain length density p(L) = 4n²L·exp(−2nL). -/
theorem cumulative_grain_fraction_deriv_eq_density (n L : ℝ) (hn : 0 < n) (hL : 0 < L) :
    deriv (fun L ↦ 1 - (1 + 2 * n * L) * exp ((-2) * n * L)) L = 4 * n ^ 2 * L * exp ((-2) * n * L) := by
  have hder : HasDerivAt (fun L ↦ 1 - (1 + 2 * n * L) * exp ((-2) * n * L)) _ L :=
    ((((hasDerivAt_id' _).const_mul (2 * n)).const_add 1).fun_mul ((hasDerivAt_id' _).const_mul ((-2) * n)).exp).const_sub 1
  rw [hder.deriv]
  ring

/-- For positive n and L, the grain length density has the slope dp/dL = 4n²(1 − 2nL)·exp(−2nL). -/
theorem grain_length_density_deriv (n L : ℝ) (hn : 0 < n) (hL : 0 < L) :
    deriv (fun L ↦ 4 * n ^ 2 * L * exp ((-2) * n * L)) L = 4 * n ^ 2 * (1 - 2 * n * L) * exp ((-2) * n * L) := by
  have hder : HasDerivAt (fun L ↦ 4 * n ^ 2 * L * exp ((-2) * n * L)) _ L :=
    ((hasDerivAt_id' _).const_mul (4 * n ^ 2)).fun_mul ((hasDerivAt_id' _).const_mul ((-2) * n)).exp
  rw [hder.deriv]
  ring

/-- For positive n, the slope of the grain length density vanishes at L = 1/(2n). -/
theorem grain_length_density_stationary_at_one_over_two_n (n : ℝ) (hn : 0 < n) :
    deriv (fun L ↦ 4 * n ^ 2 * L * exp ((-2) * n * L)) (1 / (2 * n)) = 0 := by
  have hder : HasDerivAt (fun L ↦ 4 * n ^ 2 * L * exp ((-2) * n * L)) _ (1 / (2 * n)) :=
    ((hasDerivAt_id' _).const_mul (4 * n ^ 2)).fun_mul ((hasDerivAt_id' _).const_mul ((-2) * n)).exp
  rw [hder.deriv]
  field_simp
  ring

/-- For positive n and u, the grain length density at L = u/(2n), multiplied by the scale factor 1/(2n), equals u·exp(−u), which does not contain n. -/
theorem grain_length_density_in_reduced_length (n u : ℝ) (hn : 0 < n) (hu : 0 < u) :
    4 * n ^ 2 * (u / (2 * n)) * exp ((-2) * n * (u / (2 * n))) / (2 * n) = u * exp (-u) := by
  field_simp
  ring

end LengthsOfBambooGrainsGrownFrom
